import Mathlib

/-!
# Stress and elastic energy in a tall coherent fin: zero transverse strain versus zero transverse stress

A tall, infinitely long fin of a cubic alloy stands coherently on a rigid (001) substrate. Far above the base, its strain is taken as uniform and linearly elastic, with stiffnesses c11 > c12 > 0. The normal strains are ex along the fin ([100], fixed at the misfit), ty across it and wzs vertically. The free top gives σzz = 0, so wzs = −c12(ex+ty)/c11, σxx = As·ex+Bs·ty and σyy = Bs·ex+As·ty, where As = c11−c12²/c11 and Bs = c12−c12²/c11. The energy density with wzs eliminated is ured. Ms is the biaxial modulus; Es and nus are Young's modulus and Poisson's ratio along [100]. A blanket layer has ty = ex and stress Ms·ex. The fin's bare sidewalls require σyy = 0, giving ty = −nus·ex and σxx = Es·ex. Setting ty = 0 instead is the wrong boundary condition.
-/

open Real

namespace StressAndElasticEnergyInA

/-- With the vertical strain wzs = −c12(ex + ty)/c11 set by the free top, the shear-free cubic energy density reduces to As(ex² + ty²)/2 + Bs·ex·ty. -/
theorem energy_density_with_free_top (c11 c12 ex ty As Bs ured wzs : ℝ) (hc11 : 0 < c11) (hc12 : 0 < c12)
    (eAs : As = c11 - c12 ^ 2 / c11) (eBs : Bs = c12 - c12 ^ 2 / c11)
    (eured : ured = As * (ex ^ 2 + ty ^ 2) / 2 + Bs * ex * ty)
    (ewzs : wzs = (-c12) * (ex + ty) / c11) :
    c11 * (ex ^ 2 + ty ^ 2 + wzs ^ 2) / 2 + c12 * (ex * ty + ty * wzs + wzs * ex) = ured := by
  subst ewzs eured eBs eAs
  field_simp
  ring

/-- For As ≠ 0, the ratio Bs/As equals Poisson's ratio nus = c12/(c11 + c12). -/
theorem reduced_stiffness_ratio_eq_poisson_ratio (c11 c12 As Bs nus : ℝ) (hc11 : 0 < c11) (hc12 : 0 < c12) (hne : As ≠ 0)
    (eAs : As = c11 - c12 ^ 2 / c11) (eBs : Bs = c12 - c12 ^ 2 / c11)
    (enus : nus = c12 / (c11 + c12)) :
    Bs / As = nus := by
  subst enus eBs eAs
  grind

/-- As(1 + nus) equals the biaxial modulus Ms = (c11 − c12)(c11 + 2·c12)/c11. -/
theorem biaxial_modulus_from_reduced_stiffness (c11 c12 As Ms nus : ℝ) (hc11 : 0 < c11) (hc12 : 0 < c12)
    (eAs : As = c11 - c12 ^ 2 / c11) (eMs : Ms = (c11 - c12) * (c11 + 2 * c12) / c11)
    (enus : nus = c12 / (c11 + c12)) :
    As * (1 + nus) = Ms := by
  subst enus eMs eAs
  field_simp
  ring

/-- In the blanket layer, where ty = ex, the energy density is Ms·ex². -/
theorem blanket_layer_energy_density (c11 c12 ex Ms : ℝ) (hc11 : 0 < c11) (hc12 : 0 < c12)
    (eMs : Ms = (c11 - c12) * (c11 + 2 * c12) / c11) :
    (c11 - c12 ^ 2 / c11) * (ex ^ 2 + ex ^ 2) / 2 + (c12 - c12 ^ 2 / c11) * ex * ex = Ms * ex ^ 2 := by
  subst eMs
  field_simp
  ring

/-- For Ms ≠ 0, As/Ms equals 1/(1 + nus). This is the longitudinal stress under the wrong condition ty = 0, as a fraction of the blanket stress. -/
theorem stress_fraction_at_zero_transverse_strain (c11 c12 As Ms nus : ℝ) (hc11 : 0 < c11) (hc12 : 0 < c12) (hne : Ms ≠ 0)
    (eAs : As = c11 - c12 ^ 2 / c11) (eMs : Ms = (c11 - c12) * (c11 + 2 * c12) / c11)
    (enus : nus = c12 / (c11 + c12)) :
    As / Ms = 1 / (1 + nus) := by
  subst enus eMs eAs
  grind

/-- Under the wrong condition ty = 0, the energy density is the blanket value Ms·ex² times (c11 + c12)/(2(c11 + 2·c12)). -/
theorem energy_density_at_zero_transverse_strain (c11 c12 ex Ms : ℝ) (hc11 : 0 < c11) (hc12 : 0 < c12)
    (eMs : Ms = (c11 - c12) * (c11 + 2 * c12) / c11) :
    (c11 - c12 ^ 2 / c11) * (ex ^ 2 + 0 ^ 2) / 2 + (c12 - c12 ^ 2 / c11) * ex * 0 = Ms * ex ^ 2 * (c11 + c12) / (2 * (c11 + 2 * c12)) := by
  subst eMs
  field_simp
  ring

/-- With the top free and ex fixed, the derivative of the energy density with respect to ty is Bs·ex + As·ty, the transverse stress σyy. -/
theorem energy_derivative_eq_transverse_stress (c11 c12 ex ty As Bs : ℝ) (hc11 : 0 < c11) (hc12 : 0 < c12)
    (eAs : As = c11 - c12 ^ 2 / c11) (eBs : Bs = c12 - c12 ^ 2 / c11) :
    deriv (fun ty ↦ (c11 - c12 ^ 2 / c11) * (ex ^ 2 + ty ^ 2) / 2 + (c12 - c12 ^ 2 / c11) * ex * ty) ty = Bs * ex + As * ty := by
  subst eBs eAs
  have hder : HasDerivAt (fun ty ↦ (c11 - c12 ^ 2 / c11) * (ex ^ 2 + ty ^ 2) / 2 + (c12 - c12 ^ 2 / c11) * ex * ty) _ ty :=
    (((((hasDerivAt_id' _).fun_pow 2).const_add (ex ^ 2)).const_mul (c11 - c12 ^ 2 / c11)).div_const 2).fun_add ((hasDerivAt_id' _).const_mul ((c12 - c12 ^ 2 / c11) * ex))
  rw [hder.deriv]
  ring

/-- At ty = 0, the derivative of the energy density with respect to ty is nus·As·ex, that is, nus times the longitudinal stress of that state. -/
theorem energy_derivative_at_zero_transverse_strain (c11 c12 ex As nus : ℝ) (hc11 : 0 < c11) (hc12 : 0 < c12)
    (eAs : As = c11 - c12 ^ 2 / c11) (enus : nus = c12 / (c11 + c12)) :
    deriv (fun ty ↦ (c11 - c12 ^ 2 / c11) * (ex ^ 2 + ty ^ 2) / 2 + (c12 - c12 ^ 2 / c11) * ex * ty) 0 = nus * As * ex := by
  subst enus eAs
  have hder : HasDerivAt (fun ty ↦ (c11 - c12 ^ 2 / c11) * (ex ^ 2 + ty ^ 2) / 2 + (c12 - c12 ^ 2 / c11) * ex * ty) _ 0 :=
    (((((hasDerivAt_id' _).fun_pow 2).const_add (ex ^ 2)).const_mul (c11 - c12 ^ 2 / c11)).div_const 2).fun_add ((hasDerivAt_id' _).const_mul ((c12 - c12 ^ 2 / c11) * ex))
  rw [hder.deriv]
  field_simp
  ring

/-- For the transverse strain ty = −nus·ex, the vertical strain set by the free top is also −nus·ex. -/
theorem free_fin_vertical_strain_eq_transverse_strain (c11 c12 ex nus : ℝ) (hc11 : 0 < c11) (hc12 : 0 < c12) (enus : nus = c12 / (c11 + c12)) :
    (-c12) * (ex + (-nus) * ex) / c11 = (-nus) * ex := by
  subst enus
  field_simp
  ring

/-- As(1 − nus²) equals Young's modulus along [100], Es = (c11 − c12)(c11 + 2·c12)/(c11 + c12). -/
theorem young_modulus_from_reduced_stiffness (c11 c12 As Es nus : ℝ) (hc11 : 0 < c11) (hc12 : 0 < c12)
    (eAs : As = c11 - c12 ^ 2 / c11) (eEs : Es = (c11 - c12) * (c11 + 2 * c12) / (c11 + c12))
    (enus : nus = c12 / (c11 + c12)) :
    As * (1 - nus ^ 2) = Es := by
  subst enus eEs eAs
  field_simp
  ring

/-- For Ms ≠ 0, Es/Ms equals 1 − nus. This is the longitudinal stress of the fin with traction-free sidewalls, as a fraction of the blanket stress. -/
theorem free_fin_stress_fraction (c11 c12 Es Ms nus : ℝ) (hc11 : 0 < c11) (hc12 : 0 < c12) (hne : Ms ≠ 0)
    (eEs : Es = (c11 - c12) * (c11 + 2 * c12) / (c11 + c12))
    (eMs : Ms = (c11 - c12) * (c11 + 2 * c12) / c11) (enus : nus = c12 / (c11 + c12)) :
    Es / Ms = 1 - nus := by
  subst enus eMs eEs
  grind

/-- With the transverse and vertical strains both equal to −nus·ex, the cubic energy density is the blanket value Ms·ex² times c11/(2(c11 + c12)). -/
theorem free_fin_energy_density (c11 c12 ex Ms nus : ℝ) (hc11 : 0 < c11) (hc12 : 0 < c12)
    (eMs : Ms = (c11 - c12) * (c11 + 2 * c12) / c11) (enus : nus = c12 / (c11 + c12)) :
    c11 * (ex ^ 2 + ((-nus) * ex) ^ 2 + ((-nus) * ex) ^ 2) / 2 + c12 * (ex * ((-nus) * ex) + (-nus) * ex * ((-nus) * ex) + (-nus) * ex * ex) = Ms * ex ^ 2 * c11 / (2 * (c11 + c12)) := by
  subst enus eMs
  field_simp
  ring

end StressAndElasticEnergyInA
